import Mathlib

/-!
# Spin–orbit doublet of a hydrogenic ion with anomalous moment and nuclear recoil

A hydrogenic ion has an electron (mass m, g factor 2(1+a)) and a spinless point nucleus (mass M). Spin–orbit coupling, treated in first order, splits the level with principal and orbital quantum numbers n and l≥1 into j=l±1/2.

Here cl is the speed of light, hb is ħ, za is Zα (nuclear charge number times fine-structure constant), mu the reduced mass, x=m/M, and bs=hb/(za·mu·cl) the orbital length scale.

Taken as given are the coupling za·hb·cl·Cs·(𝐋·𝐒)/(cl²r³), whose coefficient Cs includes magnetic torque and Thomas precession, and the mean inverse cubed distance ⟨r⁻³⟩=1/[bs³n³l(l+1/2)(l+1)].

dEs is the doublet interval (higher j minus lower), and Fs its ratio to the interval for x=a=0. ED3 is the 3d (j=5/2) energy from Dirac's formula (fixed nucleus, a=0, rest energy included) in units of m·cl², with t=(Zα/3)².
-/

open Real

namespace SpinOrbitDoubletOfAHydrogenic

/-- The magnetic term (1+a)/(m·mu) and the Thomas term −1/(2m²) add up to the spin–orbit coefficient Cs = (1+2a)/(2m²) + (1+a)/(mM). -/
theorem spin_orbit_coefficient_from_magnetic_and_thomas_terms (m M a Cs mu : ℝ) (hm : 0 < m) (hM : 0 < M) (ha : 0 < a)
    (eCs : Cs = (1 + 2 * a) / (2 * m ^ 2) + (1 + a) / (m * M)) (emu : mu = m * M / (m + M)) :
    (1 + a) / (m * mu) - 1 / (2 * m ^ 2) = Cs := by
  subst emu eCs
  field_simp
  ring

/-- For j = l+1/2, the expression [j(j+1) − l(l+1) − 3/4]/2 for ⟨𝐋·𝐒⟩/ħ² equals l/2. -/
theorem angular_factor_upper_member (l : ℝ) (hl : 0 < l) :
    ((l + 1 / 2) * (l + 3 / 2) - l * (l + 1) - 3 / 4) / 2 = l / 2 := by
  ring

/-- For j = l−1/2, the expression [j(j+1) − l(l+1) − 3/4]/2 for ⟨𝐋·𝐒⟩/ħ² equals −(l+1)/2. -/
theorem angular_factor_lower_member (l : ℝ) (hl : 0 < l) :
    ((l - 1 / 2) * (l + 1 / 2) - l * (l + 1) - 3 / 4) / 2 = (-(l + 1)) / 2 := by
  ring

/-- With the given ⟨r⁻³⟩ and length scale bs inserted, the doublet interval equals za⁴·mu³·cl²·Cs/[n³l(l+1)]. -/
theorem doublet_interval_closed_form (m M a cl hb n l za Cs mu bs dEs : ℝ) (hm : 0 < m) (hM : 0 < M) (ha : 0 < a)
    (hcl : 0 < cl) (hhb : 0 < hb) (hn : 0 < n) (hl : 0 < l) (hza : 0 < za)
    (eCs : Cs = (1 + 2 * a) / (2 * m ^ 2) + (1 + a) / (m * M)) (emu : mu = m * M / (m + M))
    (ebs : bs = hb / (za * mu * cl))
    (edEs : dEs = za * hb * cl * Cs * hb ^ 2 / cl ^ 2 * (l + 1 / 2) / (bs ^ 3 * n ^ 3 * l * (l + 1 / 2) * (l + 1))) :
    dEs = za ^ 4 * mu ^ 3 * cl ^ 2 * Cs / (n ^ 3 * l * (l + 1)) := by
  subst edEs ebs emu eCs
  field_simp

/-- The doublet interval equals za⁴·m·cl²/[2n³l(l+1)], its value for a fixed nucleus and g = 2, times the factor (1+2x)/(1+x)³ + 2a/(1+x)², where x = m/M. -/
theorem doublet_interval_eq_reference_times_correction_factor (m M a cl hb n l za Cs mu bs dEs : ℝ) (hm : 0 < m) (hM : 0 < M) (ha : 0 < a)
    (hcl : 0 < cl) (hhb : 0 < hb) (hn : 0 < n) (hl : 0 < l) (hza : 0 < za)
    (eCs : Cs = (1 + 2 * a) / (2 * m ^ 2) + (1 + a) / (m * M)) (emu : mu = m * M / (m + M))
    (ebs : bs = hb / (za * mu * cl))
    (edEs : dEs = za * hb * cl * Cs * hb ^ 2 / cl ^ 2 * (l + 1 / 2) / (bs ^ 3 * n ^ 3 * l * (l + 1 / 2) * (l + 1))) :
    dEs = za ^ 4 * m * cl ^ 2 / (2 * n ^ 3 * l * (l + 1)) * ((1 + 2 * (m / M)) / (1 + m / M) ^ 3 + 2 * a / (1 + m / M) ^ 2) := by
  subst edEs ebs emu eCs
  field_simp
  ring

/-- The anomaly and recoil factor Fs = (1+2x)/(1+x)³ + 2a/(1+x)² equals [1 + 2a + 2(1+a)x]/(1+x)³. -/
theorem correction_factor_as_single_fraction (a x Fs : ℝ) (ha : 0 < a) (hx : 0 < x)
    (eFs : Fs = (1 + 2 * x) / (1 + x) ^ 3 + 2 * a / (1 + x) ^ 2) :
    Fs = (1 + 2 * a + 2 * (1 + a) * x) / (1 + x) ^ 3 := by
  subst eFs
  field_simp
  ring

/-- The first-order recoil factor 1−x, multiplied by the denominator (1+x)³, equals 1 + 2x − 2x³ − x⁴. -/
theorem first_order_recoil_factor_times_denominator (x : ℝ) (hx : 0 < x) :
    (1 - x) * (1 + x) ^ 3 = 1 + 2 * x - 2 * x ^ 3 - x ^ 4 := by
  ring

/-- The factor Fs minus its first-order form 1 + 2a − x is exactly x³(2+x)/(1+x)³ − 2ax(2+x)/(1+x)². -/
theorem remainder_of_first_order_correction_factor (a x Fs : ℝ) (ha : 0 < a) (hx : 0 < x)
    (eFs : Fs = (1 + 2 * x) / (1 + x) ^ 3 + 2 * a / (1 + x) ^ 2) :
    Fs - (1 + 2 * a - x) = x ^ 3 * (2 + x) / (1 + x) ^ 3 - 2 * a * x * (2 + x) / (1 + x) ^ 2 := by
  subst eFs
  field_simp
  ring

/-- The Dirac energy of the 3d level with j = 5/2, which in units of the electron's rest energy is ED3 = 1/√(1 + 9t/(9−9t)), has the square 1 − t. -/
theorem dirac_energy_squared_upper_3d_level (t ED3 : ℝ) (ht : 0 < t) (hne : √(1 + 9 * t / (9 - 9 * t)) ≠ 0) (hne1 : 9 - 9 * t ≠ 0)
    (eED3 : ED3 = 1 / √(1 + 9 * t / (9 - 9 * t))) :
    ED3 ^ 2 = 1 - t := by
  subst eED3
  grind

end SpinOrbitDoubletOfAHydrogenic
